import Mathlib

/-!
# Barrier and elastic energy of a coherent metal hydride cube

A metal cube takes up hydrogen from a gas. Its lattice stays coherent and linearly elastic, its faces stay flat and untilted without net force, and interface and surface energies are neglected. The composition c is the local fraction of filled interstitial sites.

Non-uniform composition costs the elastic energy As·(⟨c²⟩ − ⟨c⟩²) per site. With f(c) the free energy per site of the uniform, stress-free crystal, m0 is the slope of the common tangent to f(c) + As·c², and c1s is its contact point on the hydrogen-poor side. The gas fixes the chemical potential m per H atom; cst is the mean composition (m0 − m)/(2·As).

K11 and K12 are the elastic constants C₁₁ and C₁₂ of a cubic crystal, es is its stress-free linear strain per unit of c, and a is the local c minus its mean, taken positive, in layers normal to [100].
-/

open Real

namespace BarrierAndElasticEnergyOfA

/-- At fixed chemical potential m, the two-phase free energy per site, less m times the mean composition, is higher at cst than at c1s by (m0 − 2·As·c1s − m)²/(4·As). -/
theorem two_phase_barrier_above_hydrogen_poor_limit (m0 m As c1s cst : ℝ) (hm0 : 0 < m0) (hm : 0 < m) (hAs : 0 < As) (hc1s : 0 < c1s)
    (ecst : cst = (m0 - m) / (2 * As)) :
    (m0 - m) * cst - As * cst ^ 2 - ((m0 - m) * c1s - As * c1s ^ 2) = (m0 - 2 * As * c1s - m) ^ 2 / (4 * As) := by
  subst ecst
  field_simp
  ring

/-- For shear modulus G = (K11 − K12)/2 and Poisson ratio ν = K12/(K11 + K12), the factor 2G(1 + ν)/(1 − ν) equals (K11 − K12)(K11 + 2·K12)/K11. -/
theorem isotropic_elastic_factor_in_cubic_constants (K11 K12 : ℝ) (hK11 : 0 < K11) (hK12 : 0 < K12) (hne : 1 - K12 / (K11 + K12) ≠ 0) :
    (K11 - K12) * (1 + K12 / (K11 + K12)) / (1 - K12 / (K11 + K12)) = (K11 - K12) * (K11 + 2 * K12) / K11 := by
  grind

/-- With elastic strain 2·K12·es·a/K11 along the layer normal, −es·a along both in-plane axes and no shear, the elastic energy per volume is es²·a²·(K11 − K12)(K11 + 2·K12)/K11. -/
theorem elastic_energy_density_of_100_layers (es a K11 K12 : ℝ) (hes : 0 < es) (ha : 0 < a) (hK11 : 0 < K11) (hK12 : 0 < K12) :
    K11 * ((2 * K12 * es * a / K11) ^ 2 + 2 * es ^ 2 * a ^ 2) / 2 + K12 * ((-2) * (2 * K12 * es * a / K11) * es * a + es ^ 2 * a ^ 2) = es ^ 2 * a ^ 2 * (K11 - K12) * (K11 + 2 * K12) / K11 := by
  field_simp
  ring

end BarrierAndElasticEnergyOfA
